import Mathlib

/-!
# Screening and exciton trial energy in a polarisable sheet

A thin polarisable sheet lies in vacuum and screens the Coulomb attraction between an electron and a hole with the dielectric function 1 + pq. Here q is the wavenumber and p = α/(2ε₀) is the screening length, with α the sheet polarisability. In-plane potentials are given in units of σ/ε₀, where σ is the amplitude of the external charge density at wavenumber q.

The exciton has the trial function e^(−r/a), with r the electron–hole distance and a the decay length. Its mass enters through g = (μ/mₑ)(p/a₀), where μ is the reduced mass, mₑ the electron mass and a₀ the Bohr radius. With b = a/(2p), the trial binding energy in units of e²/(4πε₀p) is taken in its small-b form, log(2/b) − 1 − 1/(8gb²).
-/

open Real

namespace ScreeningAndExcitonTrialEnergyIn

/-- The potential 1/(2q(1 + pq)) equals the potential produced by the external charge together with the charge that this potential induces in the sheet. -/
theorem screened_potential_self_consistent (q p : ℝ) (hq : 0 < q) (hp : 0 < p) :
    (1 - 2 * p * q ^ 2 / (2 * q * (1 + p * q))) / (2 * q) = 1 / (2 * q * (1 + p * q)) := by
  field_simp
  ring

/-- At b = 1/(2√g), the small-b form of the trial binding energy equals log(4√g) − 3/2. -/
theorem small_b_trial_binding_energy_at_inv_two_sqrt (g : ℝ) (hg : 0 < g) :
    log (2 / (1 / (2 * √g))) - 1 - 1 / (8 * g * (1 / (2 * √g)) ^ 2) = log (4 * √g) - 3 / 2 := by
  field_simp
  rw [Real.sq_sqrt (by positivity)]
  ring

end ScreeningAndExcitonTrialEnergyIn
